import Mathlib

/-!
# Schottky-barrier nanowire transistor: gate electrostatics and the WKB tunnelling exponent

A gate-all-around Si nanowire transistor has a Schottky source and a long, charge-free channel. The field in the oxide (thickness t) is radial; inside the wire, the potential at radius rr is psic + cc·rr²/Rs². Rs is the wire radius, psic the axis potential, cc the surface potential minus psic, Vg the gate voltage from flat band, ratio = ε_s/ε_ox (wire over oxide permittivity), and Lg = ln(1+t/Rs).

Electrons of mass m tunnel from a Boltzmann-occupied source through the barrier E₀+Δ·exp(−x/λ), with channel band edge E₀, source distance x and screening length λ. The angle th, between 0 and π/2, labels their energy E₀+Δ·cos²(th). With b = Δ/kT and a = 4λ√(2mkT)/ħ, the WKB transmission is exp(−G), where G = a√b·(sin(th)−th·cos(th)). With f = b·sin²(th)−G, exp(f) is transmission times occupation, relative to the barrier top.
-/

open Real

namespace SchottkyBarrierNanowireTransistorGateElectrostatics

/-- If cc = (Vg − psic)/(1 + 2·ratio·Lg), then ratio times the radial derivative of the parabolic potential at the wire surface equals (Vg − psic − cc)/(Rs·Lg), the potential gradient on the oxide side. This is continuity of the radial displacement at the surface. -/
theorem displacement_continuous_at_wire_surface (Rs Vg psic ratio Lg cc : ℝ) (hRs : 0 < Rs) (hVg : 0 < Vg) (hpsic : 0 < psic)
    (hratio : 0 < ratio) (hLg : 0 < Lg) (ecc : cc = (Vg - psic) / (1 + 2 * ratio * Lg)) :
    ratio * deriv (fun rr ↦ (Vg - psic) / (1 + 2 * ratio * Lg) * rr ^ 2 / Rs ^ 2) Rs = (Vg - psic - cc) / (Rs * Lg) := by
  subst ecc
  have hder : HasDerivAt (fun rr ↦ (Vg - psic) / (1 + 2 * ratio * Lg) * rr ^ 2 / Rs ^ 2) _ Rs :=
    (((hasDerivAt_id' _).fun_pow 2).const_mul ((Vg - psic) / (1 + 2 * ratio * Lg))).div_const (Rs ^ 2)
  rw [hder.deriv]
  field_simp
  ring

/-- The angular factor sin(th) − th·cos(th) of the WKB exponent G has derivative th·sin(th) with respect to th. -/
theorem deriv_wkb_angular_factor (th : ℝ) (hth : 0 < th) :
    deriv (fun th ↦ sin th - th * cos th) th = th * sin th := by
  have hder : HasDerivAt (fun th ↦ sin th - th * cos th) _ th :=
    (hasDerivAt_id' _).sin.fun_sub ((hasDerivAt_id' _).fun_mul (hasDerivAt_id' _).cos)
  rw [hder.deriv]
  ring

/-- At fixed a and b, the exponent f of the occupation-weighted transmission has derivative sin(th)·(2b·cos(th) − a√b·th) with respect to th. -/
theorem deriv_occupation_weighted_transmission_exponent (th a b : ℝ) (hth : 0 < th) (ha : 0 < a) (hb : 0 < b) :
    deriv (fun th ↦ b * (sin th) ^ 2 - a * √b * (sin th - th * cos th)) th = sin th * (2 * b * cos th - a * √b * th) := by
  have hder : HasDerivAt (fun th ↦ b * (sin th) ^ 2 - a * √b * (sin th - th * cos th)) _ th :=
    (((hasDerivAt_id' _).sin.fun_pow 2).const_mul b).fun_sub (((hasDerivAt_id' _).sin.fun_sub ((hasDerivAt_id' _).fun_mul (hasDerivAt_id' _).cos)).const_mul (a * √b))
  rw [hder.deriv]
  ring

end SchottkyBarrierNanowireTransistorGateElectrostatics
